import Mathlib

/-!
# Rayleigh–Ritz secular function and the two-electron energy form in Hylleraas coordinates

Adding a normalised vector orthogonal to two Ritz vectors of a Hermitian Hamiltonian gives a bordered matrix. Its secular function is f(x) = x − aa − g1²/(x − d1) − g2²/(x − d2). Here x is the energy variable, d1 and d2 are the old Ritz values, aa is the added vector's energy expectation value, and g1 and g2 are the moduli of its couplings to the Ritz vectors.

The other theorems concern singlet S states of a nonrelativistic two-electron ion such as Li⁺, in atomic units, with a fixed point nucleus of charge zz. With electron–nucleus distances r₁ and r₂, the Hylleraas coordinates are s = r₁ + r₂, t = r₁ − r₂ and the interelectronic distance u. The volume weight is w = u(s² − t²). In the nucleus–electron–electron triangle, the angles at electrons 1 and 2 have cosines (u² + st)/((s + t)u) and (u² − st)/((s − t)u).
-/

open Real

namespace RayleighRitzSecularFunctionAndThe

/-- Away from the poles d1 and d2, the derivative of the secular function with respect to the energy x is 1 + g1²/(x − d1)² + g2²/(x − d2)². -/
theorem secular_function_derivative (x d1 d2 g1 g2 aa : ℝ) (hne : x - d1 ≠ 0) (hne1 : x - d2 ≠ 0) (hne2 : (x - d1) ^ 2 ≠ 0)
    (hne3 : (x - d2) ^ 2 ≠ 0) :
    deriv (fun x ↦ x - aa - g1 ^ 2 / (x - d1) - g2 ^ 2 / (x - d2)) x = 1 + g1 ^ 2 / (x - d1) ^ 2 + g2 ^ 2 / (x - d2) ^ 2 := by
  have hder : HasDerivAt (fun x ↦ x - aa - g1 ^ 2 / (x - d1) - g2 ^ 2 / (x - d2)) _ x :=
    (((hasDerivAt_id' _).sub_const aa).fun_sub ((hasDerivAt_const _ (g1 ^ 2)).fun_div ((hasDerivAt_id' _).sub_const d1) hne)).fun_sub ((hasDerivAt_const _ (g2 ^ 2)).fun_div ((hasDerivAt_id' _).sub_const d2) hne1)
  rw [hder.deriv]
  ring

/-- For positive s, t and u with s ≠ t, the cosines of the triangle's angles at the two electrons add up to 2s(u² − t²)/w. -/
theorem sum_of_electron_angle_cosines (s t u : ℝ) (hs : 0 < s) (ht : 0 < t) (hu : 0 < u) (hne : (s - t) * u ≠ 0)
    (hne1 : u * (s ^ 2 - t ^ 2) ≠ 0) :
    (u ^ 2 + s * t) / ((s + t) * u) + (u ^ 2 - s * t) / ((s - t) * u) = 2 * s * (u ^ 2 - t ^ 2) / (u * (s ^ 2 - t ^ 2)) := by
  grind

/-- For positive s, t and u with s ≠ t, the cosine of the angle at electron 1 minus the cosine of the angle at electron 2 equals 2t(s² − u²)/w. -/
theorem difference_of_electron_angle_cosines (s t u : ℝ) (hs : 0 < s) (ht : 0 < t) (hu : 0 < u) (hne : (s - t) * u ≠ 0)
    (hne1 : u * (s ^ 2 - t ^ 2) ≠ 0) :
    (u ^ 2 + s * t) / ((s + t) * u) - (u ^ 2 - s * t) / ((s - t) * u) = 2 * t * (s ^ 2 - u ^ 2) / (u * (s ^ 2 - t ^ 2)) := by
  grind

/-- For positive s, t, u and zz with s ≠ t, the volume weight w times the Coulomb potential energy −zz/r₁ − zz/r₂ + 1/u, where r₁ = (s + t)/2 and r₂ = (s − t)/2, equals the polynomial −(4·zz·s·u − s² + t²). -/
theorem volume_weight_times_coulomb_potential (s t u zz : ℝ) (hs : 0 < s) (ht : 0 < t) (hu : 0 < u) (hzz : 0 < zz) (hne : s - t ≠ 0) :
    u * (s ^ 2 - t ^ 2) * ((-2) * zz / (s + t) - 2 * zz / (s - t) + 1 / u) = -(4 * zz * s * u - s ^ 2 + t ^ 2) := by
  field_simp
  ring

end RayleighRitzSecularFunctionAndThe
